import Mathlib

/-!
# Space charge in a Schottky depletion layer with incompletely ionised acceptors

A Schottky contact depletes a semiconductor with uniform, partly ionised acceptors and no donors or conduction electrons. Free holes obey Boltzmann statistics and are in equilibrium with the acceptors.

The band bending is u = eφ/kT (φ: potential relative to the bulk; e: elementary charge; kT: thermal energy). na is the total acceptor density, q0 the bulk free-hole density, and q1 the mass-action constant for releasing a hole from a neutral acceptor. These four are taken positive.

Nsym = na·q1·exp(u)/(q1·exp(u) + q0) − q0·exp(−u) is the ionised-acceptor density minus the free-hole density, so the charge density is −e·Nsym. tsym = (q0/q1)·exp(−u) is the local ratio of neutral to ionised acceptors.

The grand potential per unit volume of holes and acceptors together, including the electrostatic energy of both in the potential φ, is ω = −kT·[q0·exp(−u) + na·ln(exp(u) + q0/q1)].
-/

open Real

namespace SpaceChargeInASchottkyDepletion

/-- The derivative of na·ln[(q1·exp(u) + q0)/(q1 + q0)] − q0·[1 − exp(−u)] with respect to the band bending u is Nsym, the density of ionised acceptors minus that of free holes. -/
theorem antiderivative_of_net_density (u na q0 q1 Nsym : ℝ) (hu : 0 < u) (hna : 0 < na) (hq0 : 0 < q0) (hq1 : 0 < q1)
    (eNsym : Nsym = na * q1 * exp u / (q1 * exp u + q0) - q0 * exp (-u)) :
    deriv (fun u ↦ na * log ((q1 * exp u + q0) / (q1 + q0)) - q0 * (1 - exp (-u))) u = Nsym := by
  subst eNsym
  have hder : HasDerivAt (fun u ↦ na * log ((q1 * exp u + q0) / (q1 + q0)) - q0 * (1 - exp (-u))) _ u :=
    ((((((hasDerivAt_id' _).exp.const_mul q1).add_const q0).div_const (q1 + q0)).log (by positivity)).const_mul na).fun_sub (((hasDerivAt_id' _).fun_neg.exp.const_sub 1).const_mul q0)
  rw [hder.deriv]
  field_simp

/-- In terms of the ratio tsym of neutral to ionised acceptors, the density of ionised acceptors minus that of free holes is Nsym = na/(1 + tsym) − q1·tsym. -/
theorem net_density_in_terms_of_neutral_to_ionised_ratio (u na q0 q1 Nsym tsym : ℝ) (hu : 0 < u) (hna : 0 < na) (hq0 : 0 < q0) (hq1 : 0 < q1)
    (eNsym : Nsym = na * q1 * exp u / (q1 * exp u + q0) - q0 * exp (-u))
    (etsym : tsym = q0 / q1 * exp (-u)) :
    Nsym = na / (1 + tsym) - q1 * tsym := by
  subst etsym eNsym
  simp only [Real.exp_add, Real.exp_sub, Real.exp_neg]
  field_simp

/-- The density of ionised acceptors minus that of free holes has the derivative na·tsym/(1 + tsym)² + q1·tsym with respect to the band bending u. -/
theorem deriv_net_density_in_terms_of_neutral_to_ionised_ratio (u na q0 q1 tsym : ℝ) (hu : 0 < u) (hna : 0 < na) (hq0 : 0 < q0) (hq1 : 0 < q1)
    (etsym : tsym = q0 / q1 * exp (-u)) :
    deriv (fun u ↦ na * q1 * exp u / (q1 * exp u + q0) - q0 * exp (-u)) u = na * tsym / (1 + tsym) ^ 2 + q1 * tsym := by
  subst etsym
  have hder : HasDerivAt (fun u ↦ na * q1 * exp u / (q1 * exp u + q0) - q0 * exp (-u)) _ u :=
    (((hasDerivAt_id' _).exp.const_mul (na * q1)).fun_div (((hasDerivAt_id' _).exp.const_mul q1).add_const q0) (by positivity)).fun_sub ((hasDerivAt_id' _).fun_neg.exp.const_mul q0)
  rw [hder.deriv]
  simp only [Real.exp_add, Real.exp_sub, Real.exp_neg]
  field_simp
  ring

/-- The derivative of ω/kT with respect to the band bending u is −Nsym, the total charge density of holes and acceptors divided by e. -/
theorem deriv_reduced_grand_potential_eq_neg_net_density (u na q0 q1 Nsym : ℝ) (hu : 0 < u) (hna : 0 < na) (hq0 : 0 < q0) (hq1 : 0 < q1)
    (eNsym : Nsym = na * q1 * exp u / (q1 * exp u + q0) - q0 * exp (-u)) :
    deriv (fun u ↦ -(q0 * exp (-u) + na * log (exp u + q0 / q1))) u = -Nsym := by
  subst eNsym
  have hder : HasDerivAt (fun u ↦ -(q0 * exp (-u) + na * log (exp u + q0 / q1))) _ u :=
    (((hasDerivAt_id' _).fun_neg.exp.const_mul q0).fun_add ((((hasDerivAt_id' _).exp.add_const (q0 / q1)).log (by positivity)).const_mul na)).fun_neg
  rw [hder.deriv]
  field_simp
  ring

end SpaceChargeInASchottkyDepletion
